import Mathlib

/-!
# Polishing rate with competitive adsorption of oxidiser and ligand

A model nickel surface is polished in a slurry of persulfate oxidiser and carboxylate ligand. Both adsorb competitively, in Langmuir equilibrium and randomly mixed, and react to a product that blocks one site until abrasion clears it. With θ the blocked fraction, the steady removal rate is r = wθ = r₀(1−θ)². Here w is the mechanical speed, proportional to pressure P times sliding speed, and r₀ = k·ab/(1+a+b)² is the chemical limit (instant clearing), with k the chemical speed.

In the theorems, a and b are the oxidiser and ligand concentrations, each multiplied by its adsorption constant; x = a/(1+b) is the oxidiser concentration relative to that at the rate peak; sg = a+b is the overall strength; y = a/sg is the oxidiser share; ep = r₀/w, so steady state means θ/(1−θ)² = ep; and th is θ at the peak.
-/

open Real

namespace PolishingRateWithCompetitiveAdsorptionOf

/-- For positive a and b, the derivative of r₀/k with respect to a at fixed b is b(1+b−a)/(1+a+b)³. -/
theorem chemical_limit_deriv_oxidiser (a b : ℝ) (ha : 0 < a) (hb : 0 < b) :
    deriv (fun a ↦ a * b / (1 + a + b) ^ 2) a = b * (1 + b - a) / (1 + a + b) ^ 3 := by
  have hder : HasDerivAt (fun a ↦ a * b / (1 + a + b) ^ 2) _ a :=
    ((hasDerivAt_id' _).mul_const b).fun_div ((((hasDerivAt_id' _).const_add 1).add_const b).fun_pow 2) (by positivity)
  rw [hder.deriv]
  field_simp
  ring

/-- At the peak position a = 1+b, the chemical limit has the value r₀/k = b/(4(1+b)). -/
theorem chemical_limit_at_peak_position (b : ℝ) (hb : 0 < b) :
    (1 + b) * b / (1 + (1 + b) + b) ^ 2 = b / (4 * (1 + b)) := by
  field_simp
  ring

/-- At a = x(1+b), r₀/k equals its peak value b/(4(1+b)) times 4x/(1+x)², a factor that does not depend on b. -/
theorem chemical_limit_reduced_curve (b x : ℝ) (hb : 0 < b) (hx : 0 < x) :
    x * (1 + b) * b / (1 + x * (1 + b) + b) ^ 2 = b / (4 * (1 + b)) * 4 * x / (1 + x) ^ 2 := by
  field_simp
  ring

/-- With a = y·sg and b = (1−y)·sg, r₀/k is the product of y(1−y), which depends only on the oxidiser share, and sg²/(1+sg)², which depends only on the overall strength. -/
theorem chemical_limit_factors_into_share_and_strength (sg y : ℝ) (hsg : 0 < sg) (hy : 0 < y) (hne : (1 + y * sg + (1 - y) * sg) ^ 2 ≠ 0) :
    y * sg * ((1 - y) * sg) / (1 + y * sg + (1 - y) * sg) ^ 2 = y * (1 - y) * sg ^ 2 / (1 + sg) ^ 2 := by
  ring

/-- For positive ep and S = √(1+4·ep), the blocked fraction θ = (S−1)/(S+1) satisfies the steady-state equation θ/(1−θ)² = ep. -/
theorem blocked_fraction_solves_steady_state (ep : ℝ) (hep : 0 < ep) (hne : (1 - (√(1 + 4 * ep) - 1) / (√(1 + 4 * ep) + 1)) ^ 2 ≠ 0) :
    (√(1 + 4 * ep) - 1) / (√(1 + 4 * ep) + 1) / (1 - (√(1 + 4 * ep) - 1) / (√(1 + 4 * ep) + 1)) ^ 2 = ep := by
  grind

/-- For positive ep and S = √(1+4·ep), the blocked fraction (S−1)/(S+1), which is r/w, equals 4·ep/(1+S)². -/
theorem blocked_fraction_alternative_form (ep : ℝ) (hep : 0 < ep) :
    (√(1 + 4 * ep) - 1) / (√(1 + 4 * ep) + 1) = 4 * ep / (1 + √(1 + 4 * ep)) ^ 2 := by
  grind

/-- For θ = (S−1)/(S+1) with S = √(1+4·ep), the expression 2θ/(1+θ) for the pressure exponent ∂ln r/∂ln P equals 1 − 1/S. -/
theorem pressure_exponent_closed_form (ep : ℝ) (hep : 0 < ep) (hne : 1 + (√(1 + 4 * ep) - 1) / (√(1 + 4 * ep) + 1) ≠ 0) :
    2 * ((√(1 + 4 * ep) - 1) / (√(1 + 4 * ep) + 1)) / (1 + (√(1 + 4 * ep) - 1) / (√(1 + 4 * ep) + 1)) = 1 - 1 / √(1 + 4 * ep) := by
  grind

/-- The value of θ/(1−θ)² at half the peak rate, θ = th/2, divided by its value at the peak, θ = th, is 2(1−th)²/(2−th)². -/
theorem half_height_level (th : ℝ) (hth : 0 < th) (hne : th / (1 - th) ^ 2 ≠ 0) (hne1 : (1 - th / 2) ^ 2 ≠ 0)
    (hne2 : (1 - th) ^ 2 ≠ 0) (hne3 : (2 - th) ^ 2 ≠ 0) :
    th / 2 / (1 - th / 2) ^ 2 / (th / (1 - th) ^ 2) = 2 * (1 - th) ^ 2 / (2 - th) ^ 2 := by
  field_simp

/-- The half-height level q = 2(1−th)²/(2−th)² satisfies 1 − q = (2−th²)/(2−th)². -/
theorem one_minus_half_height_level (th : ℝ) (hth : 0 < th) (hne : (2 - th) ^ 2 ≠ 0) :
    1 - 2 * (1 - th) ^ 2 / (2 - th) ^ 2 = (2 - th ^ 2) / (2 - th) ^ 2 := by
  grind

end PolishingRateWithCompetitiveAdsorptionOf
